import Mathlib

/-!
# Landau-corrected spin susceptibility of Balian–Werthamer and helical triplet states

Consider a unitary spin-triplet superconductor in a magnetic field along x. Assume mean-field pairing, a spin-degenerate band with constant density of states, linear response and a d-vector fixed in size and direction. Without Fermi-liquid interaction, the spin susceptibility relative to its normal-state value is r = (2 + y)/3 for the Balian–Werthamer state and r = (1 + y)/2 for the helical state. Here y is the Yosida function Y, which tends to 0 as the temperature tends to 0. A molecular field with Landau parameter f = F₀ᵃ changes the ratio to χₓₓ/χₙ = (1 + f)r/(1 + f r), where χₙ is the normal-state susceptibility. These expressions are taken as premises. The theorems simplify the corrected ratio algebraically for two values of r, under the hypothesis f > 0.
-/

open Real

namespace LandauCorrectedSpinSusceptibilityOfBalian

/-- For y > 0 and f > 0, the Landau-corrected susceptibility ratio (1 + f)r/(1 + f r) at the Balian–Werthamer value r = (2 + y)/3 equals (1 + f)(2 + y)/(3 + f(2 + y)). -/
theorem balian_werthamer_landau_corrected_ratio (y f : ℝ) (hy : 0 < y) (hf : 0 < f) :
    (1 + f) * ((2 + y) / 3) / (1 + f * (2 + y) / 3) = (1 + f) * (2 + y) / (3 + f * (2 + y)) := by
  field_simp

/-- For f > 0, the Landau-corrected susceptibility ratio (1 + f)r/(1 + f r) at r = 1/2, the zero-temperature value for the helical state, equals (1 + f)/(2 + f). -/
theorem helical_landau_corrected_ratio_at_zero_temperature (f : ℝ) (hf : 0 < f) :
    (1 + f) * (1 / 2) / (1 + f / 2) = (1 + f) / (2 + f) := by
  field_simp

end LandauCorrectedSpinSusceptibilityOfBalian
